import Mathlib

/-!
# Proton–sodium exchange in glass at constant voltage: crossing time, current decay and the front

Protons from an anode replace sodium ions one for one in a neutral, ohmic glass of thickness Ls at constant voltage Vs. The resistivity is a ahead of the sharp front and a + d behind it, with d > 0 and rs = (a + d)/a; q is the elementary charge times the mobile-ion number density. With the front at depth x, the current density is Jx = Vs/(a·Ls + d·x). The front advances at speed Jx/q, giving J(t) = Vs/√((a·Ls)² + 2·d·Vs·t/q) at time t until it reaches the cathode at tLs. At time tcs the two terms under the root are equal.

In a mixed region, u is the proton fraction of the mobile ions, mobH and mobNa are the constant proton and sodium mobilities, and fH is the protons' share of the drift current. Diffusion gives the front the width UTs/(d·Jx), where UTs is the thermal voltage.
-/

open Real

namespace ProtonSodiumExchangeInGlassAt

/-- The crossing time tLs = q·Ls²·(2a + d)/(2·Vs) equals rs² − 1 times the characteristic time tcs = q·a·Ls²/(2·(rs − 1)·Vs). -/
theorem crossing_time_in_units_of_characteristic_time (a d Ls Vs q rs tLs tcs : ℝ) (ha : 0 < a) (hd : 0 < d) (hLs : 0 < Ls) (hVs : 0 < Vs)
    (hq : 0 < q) (hne : 2 * (rs - 1) * Vs ≠ 0) (ers : rs = (a + d) / a)
    (etLs : tLs = q * Ls ^ 2 * (2 * a + d) / (2 * Vs))
    (etcs : tcs = q * a * Ls ^ 2 / (2 * (rs - 1) * Vs)) :
    tLs = (rs ^ 2 - 1) * tcs := by
  subst etcs etLs ers
  grind

/-- The logarithmic slope t·J′(t)/J(t) of the current law that holds up to the crossing equals −(1 − 1/rs²)/2 at the crossing time tLs. -/
theorem log_slope_of_current_at_crossing (a d Ls Vs q rs tLs : ℝ) (ha : 0 < a) (hd : 0 < d) (hLs : 0 < Ls) (hVs : 0 < Vs)
    (hq : 0 < q) (ers : rs = (a + d) / a) (etLs : tLs = q * Ls ^ 2 * (2 * a + d) / (2 * Vs)) :
    tLs * deriv (fun t ↦ Vs / √((a * Ls) ^ 2 + 2 * d * Vs * t / q)) tLs / (Vs / √((a * Ls) ^ 2 + 2 * d * Vs * tLs / q)) = (-(1 - 1 / rs ^ 2)) / 2 := by
  subst etLs ers
  have hder : HasDerivAt (fun t ↦ Vs / √((a * Ls) ^ 2 + 2 * d * Vs * t / q)) _ (q * Ls ^ 2 * (2 * a + d) / (2 * Vs)) :=
    (hasDerivAt_const _ Vs).fun_div (((((hasDerivAt_id' _).const_mul (2 * d * Vs)).div_const q).const_add ((a * Ls) ^ 2)).sqrt (by positivity)) (by positivity)
  rw [hder.deriv]
  field_simp
  rw [Real.sq_sqrt (by positivity)]
  ring

/-- With the mobilities mobH = 1/(q·(a + d)) and mobNa = 1/(q·a), the protons' share of the drift current, mobH·u/(mobH·u + mobNa·(1 − u)), equals u/(rs − (rs − 1)·u). -/
theorem proton_share_of_drift_current (a d q u mobH mobNa fH rs : ℝ) (ha : 0 < a) (hd : 0 < d) (hq : 0 < q) (hu : 0 < u)
    (hne : mobH * u + mobNa * (1 - u) ≠ 0) (hne1 : rs - (rs - 1) * u ≠ 0)
    (emobH : mobH = 1 / (q * (a + d))) (emobNa : mobNa = 1 / (q * a))
    (efH : fH = mobH * u / (mobH * u + mobNa * (1 - u))) (ers : rs = (a + d) / a) :
    fH = u / (rs - (rs - 1) * u) := by
  subst ers efH emobNa emobH
  field_simp
  ring

/-- The derivative of the protons' share of the drift current with respect to the proton fraction u is rs/(rs − (rs − 1)·u)². -/
theorem derivative_of_proton_share_of_drift_current (a d q u rs : ℝ) (ha : 0 < a) (hd : 0 < d) (hq : 0 < q) (hu : 0 < u)
    (hne : 1 / (q * (a + d)) * u + 1 / (q * a) * (1 - u) ≠ 0)
    (hne1 : (rs - (rs - 1) * u) ^ 2 ≠ 0) (ers : rs = (a + d) / a) :
    deriv (fun u ↦ 1 / (q * (a + d)) * u / (1 / (q * (a + d)) * u + 1 / (q * a) * (1 - u))) u = rs / (rs - (rs - 1) * u) ^ 2 := by
  subst ers
  have hder : HasDerivAt (fun u ↦ 1 / (q * (a + d)) * u / (1 / (q * (a + d)) * u + 1 / (q * a) * (1 - u))) _ u :=
    ((hasDerivAt_id' _).const_mul (1 / (q * (a + d)))).fun_div (((hasDerivAt_id' _).const_mul (1 / (q * (a + d)))).fun_add (((hasDerivAt_id' _).const_sub 1).const_mul (1 / (q * a)))) hne
  rw [hder.deriv]
  field_simp
  ring

/-- The front width UTs/(d·Jx) times the relative decrease of the current density per unit advance of the front, −(dJx/dx)/Jx, equals UTs/Vs, whatever the depth x > 0. -/
theorem relative_current_drop_per_front_width (x a d Ls Vs UTs Jx : ℝ) (hx : 0 < x) (ha : 0 < a) (hd : 0 < d) (hLs : 0 < Ls)
    (hVs : 0 < Vs) (hUTs : 0 < UTs) (eJx : Jx = Vs / (a * Ls + d * x)) :
    (-UTs) / (d * Jx) * deriv (fun x ↦ Vs / (a * Ls + d * x)) x / Jx = UTs / Vs := by
  subst eJx
  have hder : HasDerivAt (fun x ↦ Vs / (a * Ls + d * x)) _ x :=
    (hasDerivAt_const _ Vs).fun_div (((hasDerivAt_id' _).const_mul d).const_add (a * Ls)) (by positivity)
  rw [hder.deriv]
  field_simp
  ring

end ProtonSodiumExchangeInGlassAt
